import Mathlib

/-!
# Latency–period product of a pipelined bus

A bus with total wire delay Ds is cut by registers into n equal stages. All registers receive the same clock edge simultaneously and leave the wire delay unchanged. Each stage carries one register overhead ts, the clock-to-output delay plus the setup time. The clock period is P = Ds/n + ts. A datum advances one stage per cycle, so the latency is L = nP = Ds + n·ts. The product LP is the latency divided by the data rate of a wire. A mistaken model, in which registers add no latency, takes the latency to be Ds. The variable x = n·ts/Ds is the ratio of total overhead to wire delay. The quantities n, Ds, ts and x are positive reals; n is treated as continuous, derivatives are with respect to n, and log is the natural logarithm.
-/

open Real

namespace LatencyPeriodProductOfAPipelined

/-- If the latency is mistakenly taken to be Ds, the latency–period product Ds·(Ds/n + ts) has derivative −Ds²/n² with respect to the number of stages. -/
theorem deriv_product_with_mistaken_latency (n Ds ts : ℝ) (hn : 0 < n) (hDs : 0 < Ds) (hts : 0 < ts) :
    deriv (fun n ↦ Ds * (Ds / n + ts)) n = (-Ds ^ 2) / n ^ 2 := by
  have hder : HasDerivAt (fun n ↦ Ds * (Ds / n + ts)) _ n :=
    (((hasDerivAt_const _ Ds).fun_div (hasDerivAt_id' _) (by positivity)).add_const ts).const_mul Ds
  rw [hder.deriv]
  ring

/-- The mistaken latency Ds, divided by the clock period, amounts to n/(1 + n·ts/Ds) cycles. -/
theorem cycles_allowed_by_mistaken_latency (n Ds ts : ℝ) (hn : 0 < n) (hDs : 0 < Ds) (hts : 0 < ts) :
    Ds / (Ds / n + ts) = n / (1 + n * ts / Ds) := by
  field_simp

/-- With the correct latency Ds + n·ts, the latency–period product equals 4·Ds·ts plus (Ds − n·ts)²/n. -/
theorem product_eq_four_delay_overhead_add_square_term (n Ds ts : ℝ) (hn : 0 < n) (hDs : 0 < Ds) (hts : 0 < ts) :
    (Ds + n * ts) * (Ds / n + ts) = 4 * Ds * ts + (Ds - n * ts) ^ 2 / n := by
  field_simp
  ring

/-- The derivative of the latency–period product with respect to the number of stages is ts² − Ds²/n². -/
theorem deriv_latency_period_product (n Ds ts : ℝ) (hn : 0 < n) (hDs : 0 < Ds) (hts : 0 < ts) :
    deriv (fun n ↦ (Ds + n * ts) * (Ds / n + ts)) n = ts ^ 2 - Ds ^ 2 / n ^ 2 := by
  have hder : HasDerivAt (fun n ↦ (Ds + n * ts) * (Ds / n + ts)) _ n :=
    (((hasDerivAt_id' _).mul_const ts).const_add Ds).fun_mul (((hasDerivAt_const _ Ds).fun_div (hasDerivAt_id' _) (by positivity)).add_const ts)
  rw [hder.deriv]
  field_simp
  ring

/-- The logarithmic sensitivity of the latency to the number of stages, n·d(log L)/dn, equals x/(1 + x), where x = n·ts/Ds. -/
theorem logarithmic_sensitivity_of_latency (n Ds ts : ℝ) (hn : 0 < n) (hDs : 0 < Ds) (hts : 0 < ts) :
    n * deriv (fun n ↦ log (Ds + n * ts)) n = n * ts / Ds / (1 + n * ts / Ds) := by
  have hder : HasDerivAt (fun n ↦ log (Ds + n * ts)) _ n :=
    (((hasDerivAt_id' _).mul_const ts).const_add Ds).log (by positivity)
  rw [hder.deriv]
  field_simp

/-- The logarithmic sensitivity of the clock period to the number of stages, n·d(log P)/dn, equals −1/(1 + x), where x = n·ts/Ds. -/
theorem logarithmic_sensitivity_of_period (n Ds ts : ℝ) (hn : 0 < n) (hDs : 0 < Ds) (hts : 0 < ts) :
    n * deriv (fun n ↦ log (Ds / n + ts)) n = (-1) / (1 + n * ts / Ds) := by
  have hder : HasDerivAt (fun n ↦ log (Ds / n + ts)) _ n :=
    (((hasDerivAt_const _ Ds).fun_div (hasDerivAt_id' _) (by positivity)).add_const ts).log (by positivity)
  rw [hder.deriv]
  field_simp
  ring

/-- For n = x·Ds/ts stages, the latency–period product divided by 4·Ds·ts equals (1 + x)²/(4x). -/
theorem normalized_product_in_terms_of_overhead_ratio (Ds ts x : ℝ) (hDs : 0 < Ds) (hts : 0 < ts) (hx : 0 < x) :
    (Ds + x * Ds / ts * ts) * (Ds / (x * Ds / ts) + ts) / (4 * Ds * ts) = (1 + x) ^ 2 / (4 * x) := by
  field_simp

end LatencyPeriodProductOfAPipelined
